import Mathlib

/-!
# Penetration of a catalyst colloid into a narrow via

Colloidal particles diffuse from a bath of number density cs into a blind cylindrical via of radius rs and depth Hs, filled with still, initially particle-free liquid. Transport is one-dimensional with constant diffusion coefficient Ds. The initially bare wall adsorbs instantly and irreversibly up to Gs particles per unit area, so a sharp saturation front advances with time ts. Neglecting storage in the liquid (storage number S = cs·rs/(2·Gs) ≪ 1) makes the concentration profile linear. The mouth is either held at cs or fed by a flux density kₘ·(cs − mouth concentration). In the latter case els = Ds/kₘ is the length equivalent to the mouth resistance, and Ls is the front depth. At absolute temperature Ts, Ds follows the Stokes–Einstein relation with viscosity ∝ exp(Es/Ts), where Es is the viscosity's activation energy divided by Boltzmann's constant.
-/

open Real

namespace PenetrationOfACatalystColloidInto

/-- The depth L = √(rs·Ds·cs·ts/Gs) satisfies the front balance for a linear profile with the mouth held at cs: the wall's uptake rate 2π·rs·Gs·dL/dts equals the diffusive supply π·rs²·Ds·cs/L. -/
theorem sqrt_depth_satisfies_front_balance (ts Ds cs rs Gs : ℝ) (hts : 0 < ts) (hDs : 0 < Ds) (hcs : 0 < cs) (hrs : 0 < rs)
    (hGs : 0 < Gs) :
    2 * π * rs * Gs * deriv (fun ts ↦ √(rs * Ds * cs * ts / Gs)) ts = π * rs ^ 2 * Ds * cs / √(rs * Ds * cs * ts / Gs) := by
  have hder : HasDerivAt (fun ts ↦ √(rs * Ds * cs * ts / Gs)) _ ts :=
    (((hasDerivAt_id' _).const_mul (rs * Ds * cs)).div_const Gs).sqrt (by positivity)
  rw [hder.deriv]
  field_simp

/-- The squared depth L² = rs·Ds·cs·ts/Gs equals 2·S·Ds·ts, where S is the storage number. -/
theorem squared_depth_in_terms_of_storage_number (ts Ds cs rs Gs : ℝ) (hts : 0 < ts) (hDs : 0 < Ds) (hcs : 0 < cs) (hrs : 0 < rs)
    (hGs : 0 < Gs) :
    2 * (cs * rs / (2 * Gs)) * Ds * ts = rs * Ds * cs * ts / Gs := by
  ring

/-- The temperature-dependent factor of the depth, √(Ts·exp(−Es/Ts)), has logarithmic derivative (1 + Es/Ts)/(2·Ts) with respect to Ts. -/
theorem log_derivative_of_depth_temperature_factor (Ts Es : ℝ) (hTs : 0 < Ts) (hEs : 0 < Es) :
    deriv (fun Ts ↦ log (√(Ts * exp ((-Es) / Ts)))) Ts = (1 + Es / Ts) / (2 * Ts) := by
  have hder : HasDerivAt (fun Ts ↦ log (√(Ts * exp ((-Es) / Ts)))) _ Ts :=
    (((hasDerivAt_id' _).fun_mul ((hasDerivAt_const _ (-Es)).fun_div (hasDerivAt_id' _) (by positivity)).exp).sqrt (by positivity)).log (by positivity)
  rw [hder.deriv]
  field_simp
  rw [Real.sq_sqrt (by positivity)]
  ring

/-- With transfer coefficient Ds/els and mouth concentration cs·Ls/(Ls + els), the flux density through the mouth equals Ds·cs/(Ls + els), that of diffusion over a column of length Ls + els. -/
theorem mouth_flux_in_series_resistance_form (Ds cs Ls els : ℝ) (hDs : 0 < Ds) (hcs : 0 < cs) (hLs : 0 < Ls) (hels : 0 < els) :
    Ds / els * (cs - cs * Ls / (Ls + els)) = Ds * cs / (Ls + els) := by
  field_simp
  ring

/-- The depth Lₘ = √(rs·Ds·cs·ts/Gs + els²) − els satisfies the front balance with a mouth resistance, 2·Gs·dLₘ/dts = rs·Ds·cs/(Lₘ + els). -/
theorem depth_with_mouth_resistance_satisfies_front_balance (ts Ds cs rs Gs els : ℝ) (hts : 0 < ts) (hDs : 0 < Ds) (hcs : 0 < cs) (hrs : 0 < rs)
    (hGs : 0 < Gs) (hels : 0 < els) :
    2 * Gs * deriv (fun ts ↦ √(rs * Ds * cs * ts / Gs + els ^ 2) - els) ts = rs * Ds * cs / √(rs * Ds * cs * ts / Gs + els ^ 2) := by
  have hder : HasDerivAt (fun ts ↦ √(rs * Ds * cs * ts / Gs + els ^ 2) - els) _ ts :=
    (((((hasDerivAt_id' _).const_mul (rs * Ds * cs)).div_const Gs).add_const (els ^ 2)).sqrt (by positivity)).sub_const els
  rw [hder.deriv]
  field_simp

/-- The time Gs·Hs²/(rs·Ds·cs) for the front to reach the bottom without storage or mouth resistance, multiplied by S/3, equals Hs²/(6·Ds). This product does not depend on the bath concentration. -/
theorem arrival_time_times_third_of_storage_number (Ds cs rs Gs Hs : ℝ) (hDs : 0 < Ds) (hcs : 0 < cs) (hrs : 0 < rs) (hGs : 0 < Gs)
    (hHs : 0 < Hs) :
    Gs * Hs ^ 2 / (rs * Ds * cs) * (cs * rs / (2 * Gs)) / 3 = Hs ^ 2 / (6 * Ds) := by
  field_simp
  ring

end PenetrationOfACatalystColloidInto
